import Mathlib

/-!
# Slip-back of a dislocation into a crystal pulled from the melt

A crystal is pulled at constant speed Vs. At distance zs from the melt interface its temperature is Ts − Gs·zs (Ts: absolute melting temperature; Gs: gradient magnitude). A dislocation leaves the interface at time ts = 0, gliding away under constant stress with Arrhenius factor exp(−Qs/(ks·temperature)) (Qs: activation energy; ks: Boltzmann's constant).

Linearising the exponent gives the exponential model: axial glide speed relative to the lattice v = rs·Vs·exp(−zs/ls), with decay length ls = ks·Ts²/(Qs·Gs) and rs = vs/Vs. Here vs is the axial glide speed at the interface, except in the glide fraction vs/(Vs + vs), where it is the local one. The slip-back length, the axial length of previously grown crystal crossed, is then S = ls·log(1 + rs).

Without linearisation, the speed is its interface value times exp(−x), where x = (zs/ls)/(1 − es·zs/ls) and es = ks·Ts/Qs.
-/

open Real

namespace SlipBackOfADislocationInto

/-- At the interface, the derivative of the Arrhenius exponent −Qs/(ks·(Ts − Gs·zs)) with respect to zs is −1 divided by the decay length ks·Ts²/(Qs·Gs). -/
theorem arrhenius_exponent_slope_at_interface (Qs Ts Gs ks : ℝ) (hQs : 0 < Qs) (hTs : 0 < Ts) (hGs : 0 < Gs) (hks : 0 < ks)
    (hne : ks * (Ts - Gs * 0) ≠ 0) :
    deriv (fun zs ↦ (-Qs) / (ks * (Ts - Gs * zs))) 0 = (-1) / (ks * Ts ^ 2 / (Qs * Gs)) := by
  have hder : HasDerivAt (fun zs ↦ (-Qs) / (ks * (Ts - Gs * zs))) _ 0 :=
    (hasDerivAt_const _ (-Qs)).fun_div ((((hasDerivAt_id' _).const_mul Gs).const_sub Ts).const_mul ks) (by positivity)
  rw [hder.deriv]
  grind

/-- In the exponential model, the crystal length crossed on reaching zs, ls·log(1 + rs) − ls·log(1 + rs·exp(−zs/ls)), has derivative v/(Vs + v) with respect to zs, where v is the local axial glide speed. -/
theorem crossed_length_slope_eq_glide_fraction (zs ls Vs rs : ℝ) (hzs : 0 < zs) (hls : 0 < ls) (hVs : 0 < Vs) (hrs : 0 < rs) :
    deriv (fun zs ↦ ls * log (1 + rs) - ls * log (1 + rs * exp ((-zs) / ls))) zs = rs * Vs * exp ((-zs) / ls) / (Vs + rs * Vs * exp ((-zs) / ls)) := by
  have hder : HasDerivAt (fun zs ↦ ls * log (1 + rs) - ls * log (1 + rs * exp ((-zs) / ls))) _ zs :=
    ((((((hasDerivAt_id' _).fun_neg.div_const ls).exp.const_mul rs).const_add 1).log (by positivity)).const_mul ls).const_sub (ls * log (1 + rs))
  rw [hder.deriv]
  field_simp

/-- The distance from the interface ls·log((1 + rs)·exp(Vs·ts/ls) − rs) has time derivative Vs + rs·Vs/((1 + rs)·exp(Vs·ts/ls) − rs). This is the pull speed plus the exponential model's glide speed at that distance. -/
theorem trajectory_velocity_eq_pull_plus_glide (ls Vs ts rs : ℝ) (hls : 0 < ls) (hVs : 0 < Vs) (hts : 0 < ts) (hrs : 0 < rs)
    (hne : (1 + rs) * exp (Vs * ts / ls) - rs ≠ 0) :
    deriv (fun ts ↦ ls * log ((1 + rs) * exp (Vs * ts / ls) - rs)) ts = Vs + rs * Vs / ((1 + rs) * exp (Vs * ts / ls) - rs) := by
  have hder : HasDerivAt (fun ts ↦ ls * log ((1 + rs) * exp (Vs * ts / ls) - rs)) _ ts :=
    ((((((hasDerivAt_id' _).const_mul Vs).div_const ls).exp.const_mul (1 + rs)).sub_const rs).log hne).const_mul ls
  rw [hder.deriv]
  field_simp
  ring

/-- The length ls·log(1 + vs·ts/ls), which is the crystal length crossed in the exponential model without pulling, has time derivative vs/(1 + vs·ts/ls). -/
theorem crossing_speed_without_pulling (ls vs ts : ℝ) (hls : 0 < ls) (hvs : 0 < vs) (hts : 0 < ts) :
    deriv (fun ts ↦ ls * log (1 + vs * ts / ls)) ts = vs / (1 + vs * ts / ls) := by
  have hder : HasDerivAt (fun ts ↦ ls * log (1 + vs * ts / ls)) _ ts :=
    (((((hasDerivAt_id' _).const_mul vs).div_const ls).const_add 1).log (by positivity)).const_mul ls
  rw [hder.deriv]
  field_simp

/-- At fixed ls and Vs, the interface glide speed vs times the derivative of the slip-back length S with respect to vs equals ls·(vs/Vs)/(1 + vs/Vs). -/
theorem slip_back_sensitivity_to_glide_speed (ls Vs vs : ℝ) (hls : 0 < ls) (hVs : 0 < Vs) (hvs : 0 < vs) :
    vs * deriv (fun vs ↦ ls * log (1 + vs / Vs)) vs = ls * (vs / Vs) / (1 + vs / Vs) := by
  have hder : HasDerivAt (fun vs ↦ ls * log (1 + vs / Vs)) _ vs :=
    ((((hasDerivAt_id' _).div_const Vs).const_add 1).log (by positivity)).const_mul ls
  rw [hder.deriv]
  ring

/-- At fixed ls and vs, the pull speed Vs times the derivative of the slip-back length S with respect to Vs equals −ls·(vs/Vs)/(1 + vs/Vs). -/
theorem slip_back_sensitivity_to_pull_speed (ls Vs vs : ℝ) (hls : 0 < ls) (hVs : 0 < Vs) (hvs : 0 < vs) :
    Vs * deriv (fun Vs ↦ ls * log (1 + vs / Vs)) Vs = (-ls) * (vs / Vs) / (1 + vs / Vs) := by
  have hder : HasDerivAt (fun Vs ↦ ls * log (1 + vs / Vs)) _ Vs :=
    ((((hasDerivAt_const _ vs).fun_div (hasDerivAt_id' _) (by positivity)).const_add 1).log (by positivity)).const_mul ls
  rw [hder.deriv]
  field_simp
  ring

/-- The fraction vs/(Vs + vs) of the axial motion that is made by glide has derivative Vs/(Vs + vs)² with respect to the local glide speed vs. -/
theorem glide_fraction_derivative_in_glide_speed (Vs vs : ℝ) (hVs : 0 < Vs) (hvs : 0 < vs) :
    deriv (fun vs ↦ vs / (Vs + vs)) vs = Vs / (Vs + vs) ^ 2 := by
  have hder : HasDerivAt (fun vs ↦ vs / (Vs + vs)) _ vs :=
    (hasDerivAt_id' _).fun_div ((hasDerivAt_id' _).const_add Vs) (by positivity)
  rw [hder.deriv]
  ring

/-- Inserting the scaled distance zs/ls = x/(1 + es·x) into (zs/ls)/(1 − es·zs/ls) gives back x. -/
theorem arrhenius_substitution_inverts_exponent (x es : ℝ) (hx : 0 < x) (hes : 0 < es) (hne : 1 - es * (x / (1 + es * x)) ≠ 0) :
    x / (1 + es * x) / (1 - es * (x / (1 + es * x))) = x := by
  field_simp
  ring

/-- The scaled distance zs/ls = x/(1 + es·x) has derivative 1/(1 + es·x)² with respect to x. -/
theorem arrhenius_substitution_jacobian (x es : ℝ) (hx : 0 < x) (hes : 0 < es) :
    deriv (fun x ↦ x / (1 + es * x)) x = 1 / (1 + es * x) ^ 2 := by
  have hder : HasDerivAt (fun x ↦ x / (1 + es * x)) _ x :=
    (hasDerivAt_id' _).fun_div (((hasDerivAt_id' _).const_mul es).const_add 1) (by positivity)
  rw [hder.deriv]
  ring

end SlipBackOfADislocationInto
